import Mathlib

/-!
# Residual strain of a polishing pad under periodic loading

A patch of polishing pad is compressed at constant stress S under the wafer, then left free, once per platen turn. Its delayed strain follows a Kelvin–Voigt model, a spring of modulus E₁ in parallel with a dashpot. Strains are given in units of S/E₁, the delayed strain under a permanent load.

In the first theorem, t is the time since the start of a loading, Ts the retardation time and rr the strain left at that start. In the second, x1 and x2 are the loading time and the free time, each divided by the retardation time. In the third, y stands for either the loading time or the full turn time, divided by the retardation time. The function y/(1 − e^(−y)), taken at these two values, gives the logarithmic derivative of the periodic residual strain with respect to the logarithm of the turn time, at a fixed loaded fraction of the turn.
-/

open Real

namespace ResidualStrainOfAPolishingPad

/-- During loading, the strain 1 + (rr − 1)e^(−t/Ts) satisfies the Kelvin–Voigt equation: the retardation time multiplied by the strain rate, plus the strain, equals 1. -/
theorem loading_strain_satisfies_kelvin_voigt_equation (t Ts rr : ℝ) (ht : 0 < t) (hTs : 0 < Ts) (hrr : 0 < rr) :
    Ts * deriv (fun t ↦ 1 + (rr - 1) * exp ((-t) / Ts)) t + 1 + (rr - 1) * exp ((-t) / Ts) = 1 := by
  have hder : HasDerivAt (fun t ↦ 1 + (rr - 1) * exp ((-t) / Ts)) _ t :=
    (((hasDerivAt_id' _).fun_neg.div_const Ts).exp.const_mul (rr - 1)).const_add 1
  rw [hder.deriv]
  field_simp
  ring

/-- Two expressions for the periodic residual strain just before reloading are equal: one written with growing exponentials of the loading and turn times, the other with decaying exponentials of the loading, free and turn times. -/
theorem periodic_residual_strain_forms_eq (x1 x2 : ℝ) (hx1 : 0 < x1) (hx2 : 0 < x2) (hne : exp (x1 + x2) - 1 ≠ 0)
    (hne1 : 1 - exp ((-x1) - x2) ≠ 0) :
    (exp x1 - 1) / (exp (x1 + x2) - 1) = (1 - exp (-x1)) * exp (-x2) / (1 - exp ((-x1) - x2)) := by
  simp only [Real.exp_add, Real.exp_sub, Real.exp_neg]
  field_simp

/-- For positive y, the derivative of y/(1 − e^(−y)) with respect to y is e^(−y)(e^y − 1 − y)/(1 − e^(−y))². -/
theorem deriv_of_y_div_one_sub_exp_neg (y : ℝ) (hy : 0 < y) (hne : 1 - exp (-y) ≠ 0) (hne1 : (1 - exp (-y)) ^ 2 ≠ 0) :
    deriv (fun y ↦ y / (1 - exp (-y))) y = exp (-y) * (exp y - 1 - y) / (1 - exp (-y)) ^ 2 := by
  have hder : HasDerivAt (fun y ↦ y / (1 - exp (-y))) _ y :=
    (hasDerivAt_id' _).fun_div ((hasDerivAt_id' _).fun_neg.exp.const_sub 1) hne
  rw [hder.deriv]
  simp only [Real.exp_add, Real.exp_sub, Real.exp_neg]
  field_simp

end ResidualStrainOfAPolishingPad
